import Mathlib

/-!
# Recovering wall and grain-boundary reflection parameters from the resistivity coefficients of a narrow metal line

A metal line has width w, height h and mean grain-boundary spacing D. Its degenerate electron gas has a spherical Fermi surface, bulk resistivity ρ₀ and mean free path λ. The walls reflect a fraction p of the electrons specularly, and grain boundaries normal to the current reflect with probability R at normal incidence. To first order in λ/w, λ/h and λR/(D(1−R)), the resistivity is

ρ = ρ₀ + (3/8)·A·(1/w + 1/h) + 3B/(2D),

with K = ρ₀λ, wall coefficient A = K(1−p) and grain-boundary coefficient B = KR/(1−R). Resistivities of lines with different dimensions and grain spacings fix ρ₀, A and B. Given a separately supplied K, one infers p = 1 − A/K and R = B/(B+K). In the theorems, ka is K, aa is A and bb is B.
-/

open Real

namespace RecoveringWallAndGrainBoundaryReflection

/-- For any positive K and A, the inferred specularity p = 1 − A/K gives back the wall coefficient: K(1−p) = A. -/
theorem inferred_specularity_reproduces_wall_coefficient (ka aa : ℝ) (hka : 0 < ka) (haa : 0 < aa) :
    ka * (1 - (1 - aa / ka)) = aa := by
  field_simp
  ring

/-- For any positive K and B, the inferred reflection probability R = B/(B+K), with 1 − R ≠ 0, gives back the grain-boundary coefficient: KR/(1−R) = B. -/
theorem inferred_reflection_probability_reproduces_grain_boundary_coefficient (ka bb : ℝ) (hka : 0 < ka) (hbb : 0 < bb) (hne : 1 - bb / (bb + ka) ≠ 0) :
    ka * (bb / (bb + ka)) / (1 - bb / (bb + ka)) = bb := by
  grind

end RecoveringWallAndGrainBoundaryReflection
